import Mathlib

/-!
# Clearing dose of a thin resist under an electron beam

A broad electron beam exposes a thin resist at normal incidence. The electrons are nonrelativistic, cross the film in straight lines and do not return from below. They lose energy continuously, and this energy is absorbed where it is lost. The resist clears at a fixed absorbed energy density ε.

The kinetic energy of an electron is x; for the dose, it is the beam energy. The mean excitation energy of the film is y, and g = √(e/2) with Euler's number e. The asymptotic Bethe law gives the stopping power (energy lost per path length) as K·L/x, with L = log(g·x/y) and K independent of x and y. The clearing dose, the incident charge per area, is then (qε/K)·x/L, where q is the elementary charge. The theorems treat the dose without its factor qε/K and the stopping power without its factor K.
-/

open Real

namespace ClearingDoseOfAThinResist

/-- The derivative of the scaled clearing dose x/L with respect to the beam energy x is (1 − 1/L)/L, provided that L is not zero. -/
theorem deriv_clearing_dose_wrt_beam_energy (x y g : ℝ) (hx : 0 < x) (hy : 0 < y) (hne : log (√(exp 1 / 2) * x / y) ≠ 0)
    (hne1 : log (g * x / y) ≠ 0) (eg : g = √(exp 1 / 2)) :
    deriv (fun x ↦ x / log (√(exp 1 / 2) * x / y)) x = (1 - 1 / log (g * x / y)) / log (g * x / y) := by
  subst eg
  have hder : HasDerivAt (fun x ↦ x / log (√(exp 1 / 2) * x / y)) _ x :=
    (hasDerivAt_id' _).fun_div ((((hasDerivAt_id' _).const_mul (√(exp 1 / 2))).div_const y).log (by positivity)) hne
  rw [hder.deriv]
  field_simp

/-- The mean excitation energy y times the derivative of the scaled clearing dose x/L with respect to y, at fixed beam energy, equals x/L², provided that L is not zero. -/
theorem excitation_energy_mul_deriv_clearing_dose (x y g : ℝ) (hx : 0 < x) (hy : 0 < y) (hne : log (√(exp 1 / 2) * x / y) ≠ 0)
    (hne1 : (log (g * x / y)) ^ 2 ≠ 0) (eg : g = √(exp 1 / 2)) :
    y * deriv (fun y ↦ x / log (√(exp 1 / 2) * x / y)) y = x / (log (g * x / y)) ^ 2 := by
  subst eg
  have hder : HasDerivAt (fun y ↦ x / log (√(exp 1 / 2) * x / y)) _ y :=
    (hasDerivAt_const _ x).fun_div (((hasDerivAt_const _ (√(exp 1 / 2) * x)).fun_div (hasDerivAt_id' _) (by positivity)).log (by positivity)) hne
  rw [hder.deriv]
  field_simp
  ring

/-- The derivative of the scaled stopping power L/x with respect to the electron energy x is −(L − 1)/x². -/
theorem deriv_stopping_power_wrt_energy (x y g : ℝ) (hx : 0 < x) (hy : 0 < y) (eg : g = √(exp 1 / 2)) :
    deriv (fun x ↦ log (√(exp 1 / 2) * x / y) / x) x = (-(log (g * x / y) - 1)) / x ^ 2 := by
  subst eg
  have hder : HasDerivAt (fun x ↦ log (√(exp 1 / 2) * x / y) / x) _ x :=
    ((((hasDerivAt_id' _).const_mul (√(exp 1 / 2))).div_const y).log (by positivity)).fun_div (hasDerivAt_id' _) (by positivity)
  rw [hder.deriv]
  field_simp
  ring

end ClearingDoseOfAThinResist
